import Mathlib

/-!
# Temperature dependence of the equilibrium defect occupancy in a cylinder-forming film

A film of block copolymer cylinders is divided into sites, each holding zero or one defect. Defects on different sites do not interact, and their population is in equilibrium at temperature T. A defective site has the free energy F = U − TS relative to a perfect one, with constant U and S, so the mean number of defects per site (the occupancy) is 1/(exp(F/(kT)) + 1), where k is the Boltzmann constant.

In both theorems s is S/k, taken as positive. In occupancy_slope_at_zero_energy_ratio, u is the ratio U/(kT). In log_occupancy_temperature_derivative, t is the temperature T and u is U/k, which is positive.
-/

open Real

namespace TemperatureDependenceOfTheEquilibriumDefect

/-- The derivative of the occupancy with respect to U/(kT), at fixed S/k, equals −exp(−S/k)/(1 + exp(−S/k))² at U/(kT) = 0. -/
theorem occupancy_slope_at_zero_energy_ratio (s : ℝ) (hs : 0 < s) :
    deriv (fun u ↦ 1 / (1 + exp (u - s))) 0 = (-exp (-s)) / (1 + exp (-s)) ^ 2 := by
  have hder : HasDerivAt (fun u ↦ 1 / (1 + exp (u - s))) _ 0 :=
    (hasDerivAt_const _ 1).fun_div (((hasDerivAt_id' _).sub_const s).exp.const_add 1) (by positivity)
  rw [hder.deriv]
  ring

/-- The derivative of the logarithm of the occupancy with respect to temperature is U/(kT²) times one minus the occupancy. -/
theorem log_occupancy_temperature_derivative (u s t : ℝ) (hu : 0 < u) (hs : 0 < s) (ht : 0 < t) :
    deriv (fun t ↦ log (1 / (exp (u / t - s) + 1))) t = (1 - 1 / (exp (u / t - s) + 1)) * u / t ^ 2 := by
  have hder : HasDerivAt (fun t ↦ log (1 / (exp (u / t - s) + 1))) _ t :=
    ((hasDerivAt_const _ 1).fun_div ((((hasDerivAt_const _ u).fun_div (hasDerivAt_id' _) (by positivity)).sub_const s).exp.add_const 1) (by positivity)).log (by positivity)
  rw [hder.deriv]
  field_simp
  ring

end TemperatureDependenceOfTheEquilibriumDefect
